import Mathlib

/-!
# Acceptor freeze-out in aluminium-doped 4H-SiC: bulk neutrality and the ionized fraction

The body of an aluminium-doped 4H-SiC MOSFET is modelled as semi-infinite, uniformly doped, uncompensated and in equilibrium at temperature T, with Boltzmann holes and no conduction electrons. The acceptors have density N_A, degeneracy g_A and bulk level E_A, lying E_b above the valence-band edge. N_V is the valence-band effective density of states, E_F the Fermi level, q the elementary charge and k Boltzmann's constant.

The symbol av stands for a = g_A·exp((E_A − E_F)/kT), so the bulk ionized fraction is 1/(1 + a). Bulk neutrality requires a(1 + a) = Kv, where Kv = (g_A·N_A/N_V)·exp(E_b/kT). The symbol u = qψ/kT is the reduced potential, with ψ zero in the bulk and positive for downward band bending. Band bending lowers the acceptor level by qψ, giving the local ionized fraction 1/(1 + a·exp(−u)), which enters Poisson's equation for the depletion charge.
-/

open Real

namespace AcceptorFreezeOutInAluminiumDoped

/-- For Kv > 0, the value a = (√(1 + 4·Kv) − 1)/2 satisfies the bulk neutrality condition a(1 + a) = Kv. -/
theorem root_solves_bulk_neutrality (Kv : ℝ) (hKv : 0 < Kv) :
    (√(1 + 4 * Kv) - 1) / 2 * (1 + (√(1 + 4 * Kv) - 1) / 2) = Kv := by
  grind

/-- For u > 0 and av > 0, the derivative of ln((exp(u) + av)/(1 + av)) with respect to the reduced potential u equals the local ionized acceptor fraction 1/(1 + av·exp(−u)). -/
theorem antiderivative_of_ionized_acceptor_fraction (u av : ℝ) (hu : 0 < u) (hav : 0 < av) :
    deriv (fun u ↦ log ((exp u + av) / (1 + av))) u = 1 / (1 + av * exp (-u)) := by
  have hder : HasDerivAt (fun u ↦ log ((exp u + av) / (1 + av))) _ u :=
    (((hasDerivAt_id' _).exp.add_const av).div_const (1 + av)).log (by positivity)
  rw [hder.deriv]
  simp only [Real.exp_add, Real.exp_sub, Real.exp_neg]
  field_simp

end AcceptorFreezeOutInAluminiumDoped
